import Mathlib

/-!
# Quantum metric and lower energy surface of a Su–Schrieffer–Heeger dimer with unequal sites

Two nuclei on a line are joined by a spring of stiffness Kk; u is the bond length minus the spring's rest length. One electron occupies two fixed orthonormal orbitals with site energies −Dd and +Dd, coupled by the matrix element −tt. The hopping is linear, tt = Tz − a·u, with value Tz at u = 0 and slope −a. The parameters a, Dd, Tz and Kk are positive. With ee = √(Dd² + tt²), half the electronic gap, the energy surfaces are Kk·u²/2 ∓ ee. The lower state is (cos(θ/2), sin(θ/2)), with mixing angle θ = arctan(tt/Dd). Its quantum metric, taken as given here, is g = (dθ/du)²/4 = a²·Dd²/(4·ee⁴). The diagonal Born–Oppenheimer correction is ħ²g/(2μ), where μ is the reduced mass of the nuclei.
-/

open Real

namespace QuantumMetricAndLowerEnergySurface

/-- The derivative of the mixing angle θ = arctan((Tz − a·u)/Dd) with respect to the stretch u is −a·Dd/ee². -/
theorem mixing_angle_derivative (u a Dd Tz tt ee : ℝ) (ha : 0 < a) (hDd : 0 < Dd) (hTz : 0 < Tz) (hne : ee ^ 2 ≠ 0)
    (ett : tt = Tz - a * u) (eee : ee = √(Dd ^ 2 + tt ^ 2)) :
    deriv (fun u ↦ arctan ((Tz - a * u) / Dd)) u = (-a) * Dd / ee ^ 2 := by
  subst eee ett
  have hder : HasDerivAt (fun u ↦ arctan ((Tz - a * u) / Dd)) _ u :=
    ((((hasDerivAt_id' _).const_mul a).const_sub Tz).div_const Dd).arctan
  rw [hder.deriv]
  grind

/-- At the stretch u = Tz/a, where the hopping vanishes, the metric expression a²·Dd²/(4·ee⁴) equals a²/(4·Dd²). -/
theorem metric_at_vanishing_hopping (a Dd Tz : ℝ) (ha : 0 < a) (hDd : 0 < Dd) (hTz : 0 < Tz)
    (hne : 4 * (√(Dd ^ 2 + (Tz - a * (Tz / a)) ^ 2)) ^ 4 ≠ 0) :
    a ^ 2 * Dd ^ 2 / (4 * (√(Dd ^ 2 + (Tz - a * (Tz / a)) ^ 2)) ^ 4) = a ^ 2 / (4 * Dd ^ 2) := by
  grind

/-- At the stretch u = (Tz + Dd)/a, a distance Dd/a beyond the zero of the hopping, the metric expression a²·Dd²/(4·ee⁴) equals a²/(16·Dd²), a quarter of its value at that zero. -/
theorem metric_at_offset_from_vanishing_hopping (a Dd Tz : ℝ) (ha : 0 < a) (hDd : 0 < Dd) (hTz : 0 < Tz)
    (hne : 4 * (√(Dd ^ 2 + (Tz - a * ((Tz + Dd) / a)) ^ 2)) ^ 4 ≠ 0) :
    a ^ 2 * Dd ^ 2 / (4 * (√(Dd ^ 2 + (Tz - a * ((Tz + Dd) / a)) ^ 2)) ^ 4) = a ^ 2 / (16 * Dd ^ 2) := by
  grind

/-- The derivative of the lower energy surface Kk·u²/2 − √(Dd² + (Tz − a·u)²) with respect to the stretch u is Kk·u + a·tt/ee. -/
theorem lower_surface_derivative (u a Dd Tz Kk tt ee : ℝ) (ha : 0 < a) (hDd : 0 < Dd) (hTz : 0 < Tz) (hKk : 0 < Kk)
    (hne : ee ≠ 0) (ett : tt = Tz - a * u) (eee : ee = √(Dd ^ 2 + tt ^ 2)) :
    deriv (fun u ↦ Kk * u ^ 2 / 2 - √(Dd ^ 2 + (Tz - a * u) ^ 2)) u = Kk * u + a * tt / ee := by
  subst eee ett
  have hder : HasDerivAt (fun u ↦ Kk * u ^ 2 / 2 - √(Dd ^ 2 + (Tz - a * u) ^ 2)) _ u :=
    ((((hasDerivAt_id' _).fun_pow 2).const_mul Kk).div_const 2).fun_sub ((((((hasDerivAt_id' _).const_mul a).const_sub Tz).fun_pow 2).const_add (Dd ^ 2)).sqrt (by positivity))
  rw [hder.deriv]
  ring

end QuantumMetricAndLowerEnergySurface
